import Mathlib

/-!
# Hydrogen-depleted reduction peak: gas balance and error sensitivities

A NiO film is reduced by hydrogen in a perfectly mixed flow cell during a linear temperature ramp. The reduction rate is kT·Sx·conc, with rate coefficient kT, unreduced oxide Sx and cell concentration conc of hydrogen. Here ka is the prefactor, ea the activation energy divided by the gas constant R, Tt the temperature, Fl the gas flow, Ca the inlet concentration and xx = kT·Sx/Fl.

The signal is the fractional hydrogen depletion. Its maximum has temperature tm and height hm; cl stands for 1 − hm, and jt is the signal's area over temperature above tm. The peak condition gives E = R·tm²/D with D = jt/hm, and us = tm/D. The reading errors are dt in locating the maximum, da in jt at a fixed dividing temperature, and db in hm. A shift dt changes jt by −hm·dt. Constant terms in ln E and ln A (A the inferred prefactor) are omitted.
-/

open Real

namespace HydrogenDepletedReductionPeakGasBalance

/-- With the cell concentration Ca/(1 + xx), the hydrogen lost from the gas flow equals the hydrogen consumed by the reduction. -/
theorem cell_concentration_satisfies_hydrogen_balance (ka ea Tt Sx Fl Ca kT xx conc : ℝ) (hka : 0 < ka) (hea : 0 < ea) (hTt : 0 < Tt)
    (hSx : 0 < Sx) (hFl : 0 < Fl) (hCa : 0 < Ca) (ekT : kT = ka * exp ((-ea) / Tt))
    (exx : xx = kT * Sx / Fl) (econc : conc = Ca / (1 + xx)) :
    Fl * (Ca - conc) = kT * Sx * conc := by
  subst econc exx ekT
  field_simp
  ring

/-- The derivative of the logarithm of the inferred activation energy with respect to the location error dt, at zero error, is 2/tm + hm/jt. -/
theorem log_activation_energy_sensitivity_to_peak_location (tm jt hm : ℝ) (htm : 0 < tm) (hjt : 0 < jt) (hhm : 0 < hm)
    (hne : (jt + 0 - hm * 0) / (hm + 0) ≠ 0) (hne1 : hm + 0 ≠ 0) :
    deriv (fun dt ↦ log ((tm + dt) ^ 2 / ((jt + 0 - hm * dt) / (hm + 0)))) 0 = 2 / tm + hm / jt := by
  have hder : HasDerivAt (fun dt ↦ log ((tm + dt) ^ 2 / ((jt + 0 - hm * dt) / (hm + 0)))) _ 0 :=
    ((((hasDerivAt_id' _).const_add tm).fun_pow 2).fun_div ((((hasDerivAt_id' _).const_mul hm).const_sub (jt + 0)).div_const (hm + 0)) (by positivity)).log (by positivity)
  rw [hder.deriv]
  grind

/-- The derivative of the logarithm of the inferred prefactor with respect to the location error dt, at zero errors, is (2 + us)·hm/jt. -/
theorem log_prefactor_sensitivity_to_peak_location (tm jt hm cl us : ℝ) (htm : 0 < tm) (hjt : 0 < jt) (hhm : 0 < hm) (hcl : 0 < cl)
    (hne : hm + 0 ≠ 0) (hne1 : (jt + 0 - hm * 0) / (hm + 0) ≠ 0) (eus : us = tm * hm / jt) :
    deriv (fun dt ↦ (-log ((jt + 0 - hm * dt) / (hm + 0))) - log (cl - 0) + (tm + dt) / ((jt + 0 - hm * dt) / (hm + 0))) 0 = (2 + us) * hm / jt := by
  subst eus
  have hder : HasDerivAt (fun dt ↦ (-log ((jt + 0 - hm * dt) / (hm + 0))) - log (cl - 0) + (tm + dt) / ((jt + 0 - hm * dt) / (hm + 0))) _ 0 :=
    ((((((hasDerivAt_id' _).const_mul hm).const_sub (jt + 0)).div_const (hm + 0)).log (by positivity)).fun_neg.sub_const (log (cl - 0))).fun_add (((hasDerivAt_id' _).const_add tm).fun_div ((((hasDerivAt_id' _).const_mul hm).const_sub (jt + 0)).div_const (hm + 0)) (by positivity))
  rw [hder.deriv]
  grind

/-- The derivative of the logarithm of the inferred prefactor with respect to the tail-area error da, at zero errors, is −(1 + us)/jt. -/
theorem log_prefactor_sensitivity_to_tail_area (tm jt hm cl us : ℝ) (htm : 0 < tm) (hjt : 0 < jt) (hhm : 0 < hm) (hcl : 0 < cl)
    (hne : hm + 0 ≠ 0) (hne1 : (jt + 0 - hm * 0) / (hm + 0) ≠ 0) (eus : us = tm * hm / jt) :
    deriv (fun da ↦ (-log ((jt + da - hm * 0) / (hm + 0))) - log (cl - 0) + (tm + 0) / ((jt + da - hm * 0) / (hm + 0))) 0 = (-(1 + us)) / jt := by
  subst eus
  have hder : HasDerivAt (fun da ↦ (-log ((jt + da - hm * 0) / (hm + 0))) - log (cl - 0) + (tm + 0) / ((jt + da - hm * 0) / (hm + 0))) _ 0 :=
    ((((((hasDerivAt_id' _).const_add jt).sub_const (hm * 0)).div_const (hm + 0)).log (by positivity)).fun_neg.sub_const (log (cl - 0))).fun_add ((hasDerivAt_const _ (tm + 0)).fun_div ((((hasDerivAt_id' _).const_add jt).sub_const (hm * 0)).div_const (hm + 0)) (by positivity))
  rw [hder.deriv]
  grind

/-- The derivative of the logarithm of the inferred prefactor with respect to the peak-height error db, at zero errors, is (1 + us)/hm + 1/cl. -/
theorem log_prefactor_sensitivity_to_peak_height (tm jt hm cl us : ℝ) (htm : 0 < tm) (hjt : 0 < jt) (hhm : 0 < hm) (hcl : 0 < cl)
    (hne : hm + 0 ≠ 0) (hne1 : (jt + 0 - hm * 0) / (hm + 0) ≠ 0) (eus : us = tm * hm / jt) :
    deriv (fun db ↦ (-log ((jt + 0 - hm * 0) / (hm + db))) - log (cl - db) + (tm + 0) / ((jt + 0 - hm * 0) / (hm + db))) 0 = (1 + us) / hm + 1 / cl := by
  subst eus
  have hder : HasDerivAt (fun db ↦ (-log ((jt + 0 - hm * 0) / (hm + db))) - log (cl - db) + (tm + 0) / ((jt + 0 - hm * 0) / (hm + db))) _ 0 :=
    ((((hasDerivAt_const _ (jt + 0 - hm * 0)).fun_div ((hasDerivAt_id' _).const_add hm) (by positivity)).log (by positivity)).fun_neg.fun_sub (((hasDerivAt_id' _).const_sub cl).log (by positivity))).fun_add ((hasDerivAt_const _ (tm + 0)).fun_div ((hasDerivAt_const _ (jt + 0 - hm * 0)).fun_div ((hasDerivAt_id' _).const_add hm) (by positivity)) (by positivity))
  rw [hder.deriv]
  grind

end HydrogenDepletedReductionPeakGasBalance
